import Mathlib

/-!
# First explosion limit of hydrogen in a tube: replacing part of the gas by nitrogen

Hydrogen containing some air fills a long tube whose wall absorbs H atoms. The gas is ideal, uniform and at rest. Trace H atoms multiply by chain branching and are lost only by diffusion to the wall. At fixed radius, temperature and total pressure, the ratio B of branching rate to wall loss rate is proportional to the oxygen mole fraction times the hindrance factor, defined as the diffusion coefficient of H in pure hydrogen divided by that in the mixture. Explosion means B > 1.

Here ws is the hindrance factor of the starting mixture, rs that of pure nitrogen, and z the fraction of the mixture replaced by nitrogen at constant total pressure. Replacement multiplies the oxygen fraction by 1 − z and, by Blanc's law, changes the hindrance factor to (1 − z)·ws + rs·z. The theorems take the resulting ratio B′/B (after/before) as given.
-/

open Real

namespace FirstExplosionLimitOfHydrogenIn

/-- For positive z, ws and rs, the factor B′/B = (1 − z)·((1 − z)·ws + rs·z)/ws by which nitrogen replacement changes the ratio of branching to wall loss equals (1 − z)·(1 + (rs/ws − 1)·z). -/
theorem branching_to_loss_ratio_after_nitrogen_replacement (z ws rs : ℝ) (hz : 0 < z) (hws : 0 < ws) (hrs : 0 < rs) :
    (1 - z) * ((1 - z) * ws + rs * z) / ws = (1 - z) * (1 + (rs / ws - 1) * z) := by
  field_simp
  ring

/-- For positive ws and rs, the derivative of B′/B with respect to the replaced fraction z is rs/ws − 2 at z = 0. -/
theorem initial_slope_of_branching_to_loss_ratio_in_nitrogen_fraction (ws rs : ℝ) (hws : 0 < ws) (hrs : 0 < rs) :
    deriv (fun z ↦ (1 - z) * ((1 - z) * ws + rs * z) / ws) 0 = rs / ws - 2 := by
  have hder : HasDerivAt (fun z ↦ (1 - z) * ((1 - z) * ws + rs * z) / ws) _ 0 :=
    (((hasDerivAt_id' _).const_sub 1).fun_mul ((((hasDerivAt_id' _).const_sub 1).mul_const ws).fun_add ((hasDerivAt_id' _).const_mul rs))).div_const ws
  rw [hder.deriv]
  field_simp
  ring

end FirstExplosionLimitOfHydrogenIn
